import Mathlib

/-!
# First-mode amplitude from two readings of a gradient descent for Poisson's equation

The electrostatic potential in a fully depleted GaAs layer with uniform donor density, between two contacts at potential zero, is written as a sum of sine modes. Gradient descent with a fixed step minimises the integrated squared residual of Poisson's equation, with all mode amplitudes starting at zero. The amplitude of the first mode is read after K steps and again after 2K steps.

w > 0 is the first-mode amplitude at the minimum of the loss. p > 0 is the factor by which K steps multiply the difference between the first-mode amplitude and w; p ≠ 1, so that the denominators do not vanish. The first reading is then w(1 − p) and the second is w(1 − p²). The variable v stands for the second reading when it is varied with the first held fixed.
-/

open Real

namespace FirstModeAmplitudeFromTwoReadings

/-- The square of the first reading, divided by twice the first reading minus the second, equals the first-mode amplitude w at the minimum of the loss. -/
theorem minimizing_amplitude_from_two_readings (w p : ℝ) (hw : 0 < w) (hp : 0 < p) (hne : 2 * w * (1 - p) - w * (1 - p ^ 2) ≠ 0) :
    (w * (1 - p)) ^ 2 / (2 * w * (1 - p) - w * (1 - p ^ 2)) = w := by
  grind

/-- Let the first-mode amplitude at the minimum of the loss be computed as the square of the first reading divided by twice the first reading minus the second. Its derivative with respect to the second reading, with the first held fixed, is 1/(1 − p)² at the second reading's value w(1 − p²). -/
theorem deriv_minimizing_amplitude_wrt_second_reading (w p : ℝ) (hw : 0 < w) (hp : 0 < p) (hne : 2 * (w * (1 - p)) - w * (1 - p ^ 2) ≠ 0)
    (hne1 : (1 - p) ^ 2 ≠ 0) :
    deriv (fun v ↦ (w * (1 - p)) ^ 2 / (2 * (w * (1 - p)) - v)) (w * (1 - p ^ 2)) = 1 / (1 - p) ^ 2 := by
  have hder : HasDerivAt (fun v ↦ (w * (1 - p)) ^ 2 / (2 * (w * (1 - p)) - v)) _ (w * (1 - p ^ 2)) :=
    (hasDerivAt_const _ ((w * (1 - p)) ^ 2)).fun_div ((hasDerivAt_id' _).const_sub (2 * (w * (1 - p)))) (by positivity)
  rw [hder.deriv]
  grind

end FirstModeAmplitudeFromTwoReadings
